import Mathlib

/-!
# Exchange energy of the uniform electron gas beyond a Coulomb cutoff

In a spin-unpolarised uniform electron gas at zero temperature with Fermi wave number k_F, the one-spin density matrix at separation s is γ = k_F³ j₁(x)/(2π²x). Here x = k_F s is the dimensionless separation, and j₀(x) = sin x/x and j₁(x) = sin x/x² − cos x/x are spherical Bessel functions. In the theorems, j1x denotes j₁(x).

Truncating the Coulomb kernel 1/s at a radius R_c raises the exchange energy per volume by k_e times the integral of 4πs|γ|² over s > R_c, where k_e = e²/(4πε₀). In units of k_e k_F⁴, this is the integral of 4πx (j₁(x)/(2π²x))² over x > k_F R_c. The theorems simplify this integrand and give the derivative identity used to integrate it.
-/

open Real

namespace ExchangeEnergyOfTheUniformElectron

/-- For x > 0, the dimensionless radial exchange integrand of the electron gas, 4πx (j₁(x)/(2π²x))², equals j₁(x)²/(π³x). -/
theorem exchange_tail_integrand_eq_j1_sq_div (x j1x : ℝ) (hx : 0 < x) (ej1x : j1x = sin x / x ^ 2 - cos x / x) :
    4 * π * x * (j1x / (2 * π ^ 2 * x)) ^ 2 = j1x ^ 2 / (π ^ 3 * x) := by
  subst ej1x
  field_simp
  ring

/-- For x > 0, the derivative of j₀(x)² + j₁(x)² with respect to x is −4j₁(x)²/x. -/
theorem deriv_spherical_bessel_j0_sq_add_j1_sq (x j1x : ℝ) (hx : 0 < x) (ej1x : j1x = sin x / x ^ 2 - cos x / x) :
    deriv (fun x ↦ (sin x / x) ^ 2 + (sin x / x ^ 2 - cos x / x) ^ 2) x = (-4) * j1x ^ 2 / x := by
  subst ej1x
  have hder : HasDerivAt (fun x ↦ (sin x / x) ^ 2 + (sin x / x ^ 2 - cos x / x) ^ 2) _ x :=
    (((hasDerivAt_id' _).sin.fun_div (hasDerivAt_id' _) (by positivity)).fun_pow 2).fun_add ((((hasDerivAt_id' _).sin.fun_div ((hasDerivAt_id' _).fun_pow 2) (by positivity)).fun_sub ((hasDerivAt_id' _).cos.fun_div (hasDerivAt_id' _) (by positivity))).fun_pow 2)
  rw [hder.deriv]
  grind

end ExchangeEnergyOfTheUniformElectron
